import Mathlib

/-!
# Density deficit of hydroxylated yttrium oxide

A void-free yttrium oxide film contains only Y³⁺, O²⁻ and OH⁻ in charge balance, with the atomic ratio z = H/Y. Per yttrium atom its formula is YO_{(3−z)/2}(OH)_z, counted as YO_{3/2} plus z/2 H₂O. The molar masses of the elements Y, O and H are ay, ao and ah.

The partial molar volumes are taken as constant. Ms and Vs are the molar mass and partial molar volume of YO_{3/2}, and bs is half the partial molar volume of the water component. In the formula for the density deficit, ms is half the molar mass of H₂O, and the density is (Ms + ms·z)/(Vs + bs·z). In the derivative of the deficit, ms instead denotes the ratio of that half molar mass to the molar mass of YO_{3/2}, and w stands for bs/Vs.
-/

open Real

namespace DensityDeficitOfHydroxylatedYttriumOxide

/-- The molar mass of YO_{(3−z)/2}(OH)_z equals that of YO_{3/2} plus z/2 times that of H₂O. -/
theorem hydroxylated_oxide_mass_eq_oxide_plus_water (z ay ao ah : ℝ) (hz : 0 < z) (hay : 0 < ay) (hao : 0 < ao) (hah : 0 < ah) :
    ay + (3 - z) / 2 * ao + z * (ao + ah) = ay + 3 * ao / 2 + z / 2 * (2 * ah + ao) := by
  ring

/-- The fractional density deficit relative to the hydroxide-free film equals z(bs/Vs − ms/Ms)/(1 + z·bs/Vs). -/
theorem fractional_density_deficit_eq (z ms Ms Vs bs : ℝ) (hz : 0 < z) (hms : 0 < ms) (hMs : 0 < Ms) (hVs : 0 < Vs)
    (hbs : 0 < bs) :
    1 - (Ms + ms * z) / (Vs + bs * z) / (Ms / Vs) = z * (bs / Vs - ms / Ms) / (1 + z * bs / Vs) := by
  field_simp
  ring

/-- At fixed composition and mass ratio, the derivative of the fractional density deficit with respect to the volume ratio w is z(1 + ms·z)/(1 + w·z)². -/
theorem deriv_density_deficit_wrt_volume_ratio (z w ms : ℝ) (hz : 0 < z) (hw : 0 < w) (hms : 0 < ms) :
    deriv (fun w ↦ 1 - (1 + ms * z) / (1 + w * z)) w = z * (1 + ms * z) / (1 + w * z) ^ 2 := by
  have hder : HasDerivAt (fun w ↦ 1 - (1 + ms * z) / (1 + w * z)) _ w :=
    ((hasDerivAt_const _ (1 + ms * z)).fun_div (((hasDerivAt_id' _).mul_const z).const_add 1) (by positivity)).const_sub 1
  rw [hder.deriv]
  ring

end DensityDeficitOfHydroxylatedYttriumOxide
